import Mathlib

/-!
# Island nucleation with one-dimensional adatom diffusion: gap rates and capture numbers

Atoms land at rate Fs per site on independent rows and hop to each neighbouring site at rate Ds. Two adatoms that meet form an immobile point island, which captures adatoms irreversibly. Gaps between islands are long, nearly empty and in steady state. L is a gap's length and x a position within it, both in site spacings; Ns counts islands per site.

Taken as given are the gap's mean adatom number ε = Fs·L³/(12·Ds), slowest relaxation rate π²·Ds/L², and nucleation rate ω = cs·Fs²·L⁴/Ds, where the pure number cs comes from the diffusion of an adatom pair. With g(z) = z(1−z)/2, the scaled pair distribution at fractional positions ξ, η is g(ξ)g(η) minus a harmonic function. That function equals g(z)² on the meeting line ξ=η=z, whose points are labelled by v = 2z−1.
-/

open Real

namespace IslandNucleationWithOneDimensionalAdatom

/-- The adatom profile n(x) = (Fs/(2·Ds))·x(L − x) satisfies the steady-state balance of hopping and deposition, Ds·[n(x+1) − 2n(x) + n(x−1)] = −Fs. -/
theorem parabolic_profile_solves_steady_hopping_equation (x L Fs Ds : ℝ) (hx : 0 < x) (hL : 0 < L) (hFs : 0 < Fs) (hDs : 0 < Ds) :
    Ds * (Fs / (2 * Ds)) * ((x + 1) * (L - x - 1) - 2 * x * (L - x) + (x - 1) * (L - x + 1)) = -Fs := by
  field_simp
  ring

/-- At z = (1 + v)/2, the boundary value g(z)² on the meeting line equals −(1 − v²)/16 + (1 − v²)(5 − v²)/64. -/
theorem pair_boundary_value_splitting (v : ℝ) :
    (-(1 - v ^ 2)) / 16 + (1 - v ^ 2) * (5 - v ^ 2) / 64 = ((1 + v) / 2 * (1 - (1 + v) / 2) / 2) ^ 2 := by
  ring

/-- The nucleation rate ω in a gap is the product of the landing rate Fs·L, the mean adatom number ε and the factor 12·cs. -/
theorem nucleation_rate_eq_landing_rate_mul_occupancy_mul_factor (L Fs Ds cs : ℝ) (hL : 0 < L) (hFs : 0 < Fs) (hDs : 0 < Ds) (hcs : 0 < cs) :
    Fs * L * (Fs * L ^ 3 / (12 * Ds)) * 12 * cs = cs * Fs ^ 2 * L ^ 4 / Ds := by
  ring

/-- The nucleation rate ω divided by the gap's slowest relaxation rate π²·Ds/L² equals 144·cs·ε²/π². -/
theorem nucleation_to_relaxation_ratio_quadratic_in_occupancy (L Fs Ds cs : ℝ) (hL : 0 < L) (hFs : 0 < Fs) (hDs : 0 < Ds) (hcs : 0 < cs) :
    cs * Fs ^ 2 * L ^ 4 / Ds / (π ^ 2 * Ds / L ^ 2) = 144 * cs * (Fs * L ^ 3 / (12 * Ds)) ^ 2 / π ^ 2 := by
  field_simp
  ring

/-- With the mean adatom density n̄ = Fs/(12·Ds·Ns²) of equal gaps of length 1/Ns, the island capture number, defined as Fs/(Ds·n̄·Ns), equals 12·Ns. -/
theorem island_capture_number_for_equal_gaps (Fs Ds Ns : ℝ) (hFs : 0 < Fs) (hDs : 0 < Ds) (hNs : 0 < Ns) :
    Fs / (Ds * (Fs / (12 * Ds * Ns ^ 2)) * Ns) = 12 * Ns := by
  field_simp

/-- For equal gaps, with nucleation rate per site cs·Fs²/(Ds·Ns³) and mean adatom density n̄ = Fs/(12·Ds·Ns²), the capture number for nucleation, defined as that rate divided by Ds·n̄², equals 144·cs·Ns. -/
theorem nucleation_capture_number_for_equal_gaps (Fs Ds Ns cs : ℝ) (hFs : 0 < Fs) (hDs : 0 < Ds) (hNs : 0 < Ns) (hcs : 0 < cs) :
    cs * Fs ^ 2 / (Ds * Ns ^ 3) / (Ds * (Fs / (12 * Ds * Ns ^ 2)) ^ 2) = 144 * cs * Ns := by
  field_simp
  ring

end IslandNucleationWithOneDimensionalAdatom
